import Mathlib

/-!
# Film stress under ion-induced viscous flow on rigid and elastic substrates

An ion beam strains a thin, laterally uniform film bonded to a substrate and lets it flow viscously. The film is linearly elastic and isotropic, its top surface is free of load, and its in-plane stress is equibiaxial, with tension positive. p is the fluence (ions per area), s0 the stress at p = 0, and M the film's biaxial modulus. A is the free in-plane strain added per unit fluence, positive for expansion. H is the constant radiation viscosity: a stress σ gives the in-plane viscous strain rate σ/(6H) per unit fluence. sol is the film stress at p on a rigid substrate, solc that on an elastic plate free to bend. The plate has thickness hs and biaxial modulus Ms; the film thickness hf is much smaller than hs. For a film stress s, em is the plate's midplane strain and kap its curvature, positive when the film side is concave.
-/

open Real

namespace FilmStressUnderIonInducedViscous

/-- The stress that goes exponentially from s0 towards −6HA with relaxation fluence 6H/M satisfies the strain balance on a rigid substrate: the elastic, viscous and free in-plane strain rates per unit fluence sum to zero. -/
theorem exponential_stress_satisfies_rigid_substrate_balance (M H A s0 p sol : ℝ) (hM : 0 < M) (hH : 0 < H) (hA : 0 < A) (hs0 : 0 < s0) (hp : 0 < p)
    (esol : sol = (-6) * H * A + (s0 + 6 * H * A) * exp ((-M) * p / (6 * H))) :
    deriv (fun p ↦ (-6) * H * A + (s0 + 6 * H * A) * exp ((-M) * p / (6 * H))) p / M + sol / (6 * H) + A = 0 := by
  subst esol
  have hder : HasDerivAt (fun p ↦ (-6) * H * A + (s0 + 6 * H * A) * exp ((-M) * p / (6 * H))) _ p :=
    ((((hasDerivAt_id' _).const_mul (-M)).div_const (6 * H)).exp.const_mul (s0 + 6 * H * A)).const_add ((-6) * H * A)
  rw [hder.deriv]
  field_simp
  ring

/-- With midplane strain −s·hf/(Ms·hs) and curvature 6·s·hf/(Ms·hs²), the plate's in-plane strain at the face that carries the film is −4·s·hf/(Ms·hs). -/
theorem substrate_face_strain_from_midplane_strain_and_curvature (hs hf Ms s em kap : ℝ) (hhs : 0 < hs) (hhf : 0 < hf) (hMs : 0 < Ms)
    (eem : em = (-s) * hf / (Ms * hs)) (ekap : kap = 6 * s * hf / (Ms * hs ^ 2)) :
    em - kap * hs / 2 = (-4) * s * hf / (Ms * hs) := by
  subst ekap eem
  field_simp
  ring

/-- The stress that goes exponentially from s0 towards −6HA with relaxation fluence (6H/M)·(1 + 4·M·hf/(Ms·hs)) satisfies the strain balance on an elastic substrate: the strain rate of the plate's film-side face equals the sum of the film's elastic, viscous and free in-plane strain rates, all per unit fluence. -/
theorem exponential_stress_satisfies_elastic_substrate_balance (M H A s0 p hs hf Ms solc : ℝ) (hM : 0 < M) (hH : 0 < H) (hA : 0 < A) (hs0 : 0 < s0)
    (hp : 0 < p) (hhs : 0 < hs) (hhf : 0 < hf) (hMs : 0 < Ms)
    (esolc : solc = (-6) * H * A + (s0 + 6 * H * A) * exp ((-M) * p / (6 * H * (1 + 4 * M * hf / (Ms * hs))))) :
    (-4) * hf / (Ms * hs) * deriv (fun p ↦ (-6) * H * A + (s0 + 6 * H * A) * exp ((-M) * p / (6 * H * (1 + 4 * M * hf / (Ms * hs))))) p = deriv (fun p ↦ (-6) * H * A + (s0 + 6 * H * A) * exp ((-M) * p / (6 * H * (1 + 4 * M * hf / (Ms * hs))))) p / M + solc / (6 * H) + A := by
  subst esolc
  have hder : HasDerivAt (fun p ↦ (-6) * H * A + (s0 + 6 * H * A) * exp ((-M) * p / (6 * H * (1 + 4 * M * hf / (Ms * hs))))) _ p :=
    ((((hasDerivAt_id' _).const_mul (-M)).div_const (6 * H * (1 + 4 * M * hf / (Ms * hs)))).exp.const_mul (s0 + 6 * H * A)).const_add ((-6) * H * A)
  rw [hder.deriv]
  field_simp
  ring

end FilmStressUnderIonInducedViscous
